import Mathlib

/-!
# Nernst–Planck flux terms for metal discharge from an acidic chloride bath

Cations discharge at their limiting rate across a stagnant, steady, dilute, electroneutral film; the anion is inert. Nernst–Planck fluxes toward the electrode obey J/D = c′ + z·c·ψ′, with diffusion coefficient D, concentration c, charge number z and potential ψ in units of RT/F. Primes denote d/dx, x being the distance from the electrode.

When all cations discharge, profiles are linear: c = cb·x, with slope cb (bulk concentration over film thickness), and ψ′ = (ln x)′/zm. Here zp is the cation's charge number and zm the magnitude of the anion's.

When only the metals discharge from ZnCl₂, CdCl₂ and HCl, the product of proton and chloride concentrations is constant. In units of bulk chloride concentration, v is the local chloride concentration, t² the bulk proton concentration, and m = (v − t²/v)/2 the total metal concentration. The metals' summed J/D is then (dm/dv + 2m/v)·v′.
-/

open Real

namespace NernstPlanckFluxTermsForMetal

/-- For a linear cation profile c = cb·x and potential gradient ψ′ = (ln x)′/zm, the diffusion and migration terms c′ + zp·c·ψ′ add up to cb·(1 + zp/zm) at every x > 0. This is the diffusion term cb times the factor 1 + zp/zm. -/
theorem linear_profile_flux_eq_diffusion_term_times_migration_factor (x cb zp zm : ℝ) (hx : 0 < x) (hcb : 0 < cb) (hzp : 0 < zp) (hzm : 0 < zm) :
    deriv (fun x ↦ cb * x) x + zp * cb * x * deriv (fun x ↦ log x) x / zm = cb * (1 + zp / zm) := by
  have hder1 : HasDerivAt (fun x ↦ cb * x) _ x :=
    (hasDerivAt_id' _).const_mul cb
  have hder2 : HasDerivAt (fun x ↦ log x) _ x :=
    (hasDerivAt_id' _).log (by positivity)
  rw [hder1.deriv, hder2.deriv]
  field_simp

/-- With inert protons and total metal concentration m = (v − t²/v)/2, the coefficient dm/dv + 2m/v of the chloride gradient v′ in the metals' summed J/D equals 3/2 − t²/(2v²), for positive v and t. -/
theorem metal_flux_coefficient_with_inert_protons (v t : ℝ) (hv : 0 < v) (ht : 0 < t) :
    deriv (fun v ↦ (v - t ^ 2 / v) / 2) v + (v - t ^ 2 / v) / v = 3 / 2 - t ^ 2 / (2 * v ^ 2) := by
  have hder : HasDerivAt (fun v ↦ (v - t ^ 2 / v) / 2) _ v :=
    ((hasDerivAt_id' _).fun_sub ((hasDerivAt_const _ (t ^ 2)).fun_div (hasDerivAt_id' _) (by positivity))).div_const 2
  rw [hder.deriv]
  field_simp
  ring

end NernstPlanckFluxTermsForMetal
